import Mathlib

/-!
# Shift of tight-binding levels under uniform stretching of an atomic ring

A ring of identical atoms with unstretched spacing a has one orbital per atom, moving with it, zero on-site energy and nearest-neighbour hopping. Stretching a bond by Δ makes its hopping matrix element −(t − al·Δ) to first order, so al is the slope of this element with respect to bond length. The wave number k refers to the unstretched ring. Orthonormal orbitals give the band −2t·cos(ka), and periodic boundary conditions keep a state's ka fixed under stretching.

In the first two theorems the orbitals are orthonormal and x is the uniform strain, Δ = a·x. In the third, x is the bond stretch Δ itself, the on-site overlap is 1 and the neighbour overlap is sv − eta·x. The unstretched band is then E = −2t·cos(ka)/S, with S = 1 + 2·sv·cos(ka). The parameters k, a, t, al, sv and eta are taken positive.
-/

open Real

namespace ShiftOfTightBindingLevelsUnder

/-- At fixed ka, the derivative of the level −2(t − al·a·x)·cos(ka) with respect to the strain x, the deformation potential, equals 2·al·a·cos(ka) at any positive strain. -/
theorem deformation_potential_at_fixed_ka (k a al t x : ℝ) (hk : 0 < k) (ha : 0 < a) (hal : 0 < al) (ht : 0 < t) (hx : 0 < x) :
    deriv (fun x ↦ (-2) * (t - al * a * x) * cos (k * a)) x = 2 * al * a * cos (k * a) := by
  have hder : HasDerivAt (fun x ↦ (-2) * (t - al * a * x) * cos (k * a)) _ x :=
    ((((hasDerivAt_id' _).const_mul (al * a)).const_sub t).const_mul (-2)).mul_const (cos (k * a))
  rw [hder.deriv]
  ring

/-- At fixed physical wave number, where the phase per site is ka(1 + x), the derivative of the band energy with respect to the strain x at x = 0 is 2·al·a·cos(ka) plus the additional term 2t·ka·sin(ka). -/
theorem strain_derivative_at_fixed_physical_wave_number (k a al t : ℝ) (hk : 0 < k) (ha : 0 < a) (hal : 0 < al) (ht : 0 < t) :
    deriv (fun x ↦ (-2) * (t - al * a * x) * cos (k * a * (1 + x))) 0 = 2 * al * a * cos (k * a) + 2 * t * k * a * sin (k * a) := by
  have hder : HasDerivAt (fun x ↦ (-2) * (t - al * a * x) * cos (k * a * (1 + x))) _ 0 :=
    ((((hasDerivAt_id' _).const_mul (al * a)).const_sub t).const_mul (-2)).fun_mul (((hasDerivAt_id' _).const_add 1).const_mul (k * a)).cos
  rw [hder.deriv]
  ring

/-- With neighbour overlap and S ≠ 0, the derivative of the level with respect to the uniform bond stretch x, at fixed ka and x = 0, is 2(al + eta·E)·cos(ka)/S, where E is the unstretched level. -/
theorem bond_stretch_derivative_of_level_with_overlap (k a al t eta sv : ℝ) (hk : 0 < k) (ha : 0 < a) (hal : 0 < al) (ht : 0 < t)
    (heta : 0 < eta) (hsv : 0 < sv) (hne : 1 + 2 * (sv - eta * 0) * cos (k * a) ≠ 0)
    (hne1 : 1 + 2 * sv * cos (k * a) ≠ 0) :
    deriv (fun x ↦ (-2) * (t - al * x) * cos (k * a) / (1 + 2 * (sv - eta * x) * cos (k * a))) 0 = 2 * (al + eta * ((-2) * t * cos (k * a) / (1 + 2 * sv * cos (k * a)))) * cos (k * a) / (1 + 2 * sv * cos (k * a)) := by
  have hder : HasDerivAt (fun x ↦ (-2) * (t - al * x) * cos (k * a) / (1 + 2 * (sv - eta * x) * cos (k * a))) _ 0 :=
    (((((hasDerivAt_id' _).const_mul al).const_sub t).const_mul (-2)).mul_const (cos (k * a))).fun_div ((((((hasDerivAt_id' _).const_mul eta).const_sub sv).const_mul 2).mul_const (cos (k * a))).const_add 1) (by positivity)
  rw [hder.deriv]
  grind

end ShiftOfTightBindingLevelsUnder
